import Mathlib

/-!
# Desorption over a barrier: angular factor and mean energies

Molecules of an ideal classical gas stick to a flat surface if their kinetic energy of motion along the surface normal exceeds a barrier E₀, and are reflected otherwise. By detailed balance, the flux desorbing at temperature T is the Maxwellian flux times the sticking probability.

Here b = E₀/(kT), and u = E₀/(kT cos²θ) at the angle θ from the normal, so u is the threshold in total translational energy at that angle, in units of kT. The desorbing flux per solid angle is proportional to cos θ · (1 + u) · exp(−u). In units of kT, the mean translational energy of the desorbing molecules is 2 + u²/(1 + u) at the angle θ, and 2 + b over the whole hemisphere. Along the normal, u = b.
-/

open Real

namespace DesorptionOverABarrierAngularFactor

/-- The logarithm of the barrier factor (1 + u) · exp(−u) in the angular flux has the derivative −u/(1 + u) with respect to u. -/
theorem deriv_log_angular_barrier_factor (u : ℝ) (hu : 0 < u) :
    deriv (fun u ↦ log ((1 + u) * exp (-u))) u = (-u) / (1 + u) := by
  have hder : HasDerivAt (fun u ↦ log ((1 + u) * exp (-u))) _ u :=
    (((hasDerivAt_id' _).const_add 1).fun_mul (hasDerivAt_id' _).fun_neg.exp).log (by positivity)
  rw [hder.deriv]
  field_simp
  ring

/-- At a given angle, the mean energy of the desorbing molecules minus the threshold energy is 1 + 1/(1 + u), in units of kT. -/
theorem mean_energy_excess_above_threshold (u : ℝ) (hu : 0 < u) :
    2 + u ^ 2 / (1 + u) - u = 1 + 1 / (1 + u) := by
  field_simp
  ring

/-- The mean energy over the whole hemisphere exceeds the mean energy along the normal by b/(1 + b), in units of kT. -/
theorem hemisphere_mean_energy_sub_normal_mean_energy (b : ℝ) (hb : 0 < b) :
    2 + b - (2 + b ^ 2 / (1 + b)) = b / (1 + b) := by
  field_simp
  ring

end DesorptionOverABarrierAngularFactor
